import Mathlib

/-!
# Relaxation of the association equilibrium A + B ⇌ C

Species A and B associate to C in a single reversible step with mass-action kinetics, in a closed, uniform system of constant volume. After a perturbation the rate constants are fixed: kf for association and kr for dissociation. Ae, Be and Ce are the equilibrium concentrations of A, B and C under these final conditions. The displacement x is the concentration of A minus Ae; B is displaced by x as well, and C by −x. The time derivative of x given by the mass-action law is net. The constant rate = kf·(Ae + Be) + kr is the reciprocal of the relaxation time. The initial displacement is x0 > 0, t is the time since the perturbation was complete, and xs is the displacement at time t according to the closed formula that includes the quadratic term.
-/

open Real

namespace RelaxationOfTheAssociationEquilibriumA

/-- For a displacement x > 0 from equilibrium, the mass-action law for dx/dt reduces to −rate·x − kf·x². -/
theorem net_rate_eq_linear_and_quadratic_terms (Ae Be kf kr x Ce net rate : ℝ) (hAe : 0 < Ae) (hBe : 0 < Be) (hkf : 0 < kf)
    (hkr : 0 < kr) (hx : 0 < x) (eCe : Ce = kf * Ae * Be / kr)
    (enet : net = (-kf) * (Ae + x) * (Be + x) + kr * (Ce - x))
    (erate : rate = kf * (Ae + Be) + kr) :
    net = (-rate) * x - kf * x ^ 2 := by
  subst erate enet eCe
  field_simp
  ring

/-- The derivative of the mass-action expression for dx/dt with respect to the displacement x, taken at equilibrium (x = 0), is −rate. -/
theorem deriv_net_rate_at_equilibrium (Ae Be kf kr rate : ℝ) (hAe : 0 < Ae) (hBe : 0 < Be) (hkf : 0 < kf) (hkr : 0 < kr)
    (erate : rate = kf * (Ae + Be) + kr) :
    deriv (fun x ↦ (-kf) * (Ae + x) * (Be + x) + kr * (kf * Ae * Be / kr - x)) 0 = -rate := by
  subst erate
  have hder : HasDerivAt (fun x ↦ (-kf) * (Ae + x) * (Be + x) + kr * (kf * Ae * Be / kr - x)) _ 0 :=
    ((((hasDerivAt_id' _).const_add Ae).const_mul (-kf)).fun_mul ((hasDerivAt_id' _).const_add Be)).fun_add (((hasDerivAt_id' _).const_sub (kf * Ae * Be / kr)).const_mul kr)
  rw [hder.deriv]
  ring

/-- The displacement x0·exp(−rate·t) / (1 + (kf·x0/rate)·(1 − exp(−rate·t))) satisfies the rate equation dx/dt = −rate·x − kf·x² at every time t > 0. -/
theorem closed_formula_satisfies_full_rate_equation (Ae Be kf kr x0 t rate xs : ℝ) (hAe : 0 < Ae) (hBe : 0 < Be) (hkf : 0 < kf)
    (hkr : 0 < kr) (hx0 : 0 < x0) (ht : 0 < t)
    (hne : 1 + kf * x0 / rate * (1 - exp ((-rate) * t)) ≠ 0)
    (hne1 : 1 + kf * x0 / (kf * (Ae + Be) + kr) * (1 - exp ((-(kf * (Ae + Be) + kr)) * t)) ≠ 0)
    (erate : rate = kf * (Ae + Be) + kr)
    (exs : xs = x0 * exp ((-rate) * t) / (1 + kf * x0 / rate * (1 - exp ((-rate) * t)))) :
    deriv (fun t ↦ x0 * exp ((-(kf * (Ae + Be) + kr)) * t) / (1 + kf * x0 / (kf * (Ae + Be) + kr) * (1 - exp ((-(kf * (Ae + Be) + kr)) * t)))) t = (-rate) * xs - kf * xs ^ 2 := by
  subst exs erate
  have hder : HasDerivAt (fun t ↦ x0 * exp ((-(kf * (Ae + Be) + kr)) * t) / (1 + kf * x0 / (kf * (Ae + Be) + kr) * (1 - exp ((-(kf * (Ae + Be) + kr)) * t)))) _ t :=
    (((hasDerivAt_id' _).const_mul (-(kf * (Ae + Be) + kr))).exp.const_mul x0).fun_div (((((hasDerivAt_id' _).const_mul (-(kf * (Ae + Be) + kr))).exp.const_sub 1).const_mul (kf * x0 / (kf * (Ae + Be) + kr))).const_add 1) hne1
  rw [hder.deriv]
  field_simp

/-- At time zero the closed formula for the displacement gives the initial displacement x0. -/
theorem closed_formula_at_time_zero (Ae Be kf kr x0 : ℝ) (hAe : 0 < Ae) (hBe : 0 < Be) (hkf : 0 < kf) (hkr : 0 < kr)
    (hx0 : 0 < x0)
    (hne : 1 + kf * x0 / (kf * (Ae + Be) + kr) * (1 - exp ((-(kf * (Ae + Be) + kr)) * 0)) ≠ 0) :
    x0 * exp ((-(kf * (Ae + Be) + kr)) * 0) / (1 + kf * x0 / (kf * (Ae + Be) + kr) * (1 - exp ((-(kf * (Ae + Be) + kr)) * 0))) = x0 := by
  norm_num

end RelaxationOfTheAssociationEquilibriumA
